import Mathlib

/-!
# Misfit and Poisson ratio from the domain fraction and lattice spacing of an epitaxial film

A thick tetragonal film (PbTiO₃), elastically isotropic with Young's modulus Ey and Poisson ratio nus, is coherent with a rigid square substrate and has a free surface. Strains are small, and only bulk elastic energy counts. The long axis lies along the normal z in c domains and along x in a domains (volume fraction ps). Both share elastic strains ex = ms − ps·ts, ey = ms and ez (ezfree at zero normal stress); wphi is the energy density. With stress-free lattice constants a1, c1, the misfit ms is (substrate spacing − a1)/a1 and the tetragonality ts, or tI, is (c1 − a1)/a1. Assuming ps minimizes the energy, measuring ps and the c domains' out-of-plane spacing d1 gives the contraction sI = (c1 − d1)/c1, the inferred misfit mI = ps·tI − sI and the inferred Poisson ratio nuI = sI/mI.
-/

open Real

namespace MisfitAndPoissonRatioFromThe

/-- For fixed positive in-plane strains ex and ey, the derivative of the isotropic elastic energy density with respect to ez vanishes at ezfree = −nus·(ex + ey)/(1 − nus). -/
theorem energy_stationary_at_free_surface_strain (ex ey Ey nus ezfree : ℝ) (hex : 0 < ex) (hey : 0 < ey) (hEy : 0 < Ey) (hnus : 0 < nus)
    (hne : 1 - nus ≠ 0) (hne1 : (1 + nus) * (1 - 2 * nus) ≠ 0)
    (eezfree : ezfree = (-nus) * (ex + ey) / (1 - nus)) :
    deriv (fun ez ↦ Ey / (2 * (1 + nus)) * (ex ^ 2 + ey ^ 2 + ez ^ 2) + Ey * nus / ((1 + nus) * (1 - 2 * nus)) * (ex + ey + ez) ^ 2 / 2) ezfree = 0 := by
  subst eezfree
  have hder : HasDerivAt (fun ez ↦ Ey / (2 * (1 + nus)) * (ex ^ 2 + ey ^ 2 + ez ^ 2) + Ey * nus / ((1 + nus) * (1 - 2 * nus)) * (ex + ey + ez) ^ 2 / 2) _ ((-nus) * (ex + ey) / (1 - nus)) :=
    ((((hasDerivAt_id' _).fun_pow 2).const_add (ex ^ 2 + ey ^ 2)).const_mul (Ey / (2 * (1 + nus)))).fun_add (((((hasDerivAt_id' _).const_add (ex + ey)).fun_pow 2).const_mul (Ey * nus / ((1 + nus) * (1 - 2 * nus)))).div_const 2)
  rw [hder.deriv]
  grind

/-- For positive in-plane strains, the derivative of the plane-stress energy density with respect to ex, at fixed ey, is the stress along x, Ey·(ex + nus·ey)/(1 − nus²). -/
theorem plane_stress_energy_deriv_eq_stress (ex ey Ey nus : ℝ) (hex : 0 < ex) (hey : 0 < ey) (hEy : 0 < Ey) (hnus : 0 < nus)
    (hne : 2 * (1 - nus ^ 2) ≠ 0) (hne1 : 1 - nus ^ 2 ≠ 0) :
    deriv (fun ex ↦ Ey * (ex ^ 2 + ey ^ 2 + 2 * nus * ex * ey) / (2 * (1 - nus ^ 2))) ex = Ey * (ex + nus * ey) / (1 - nus ^ 2) := by
  have hder : HasDerivAt (fun ex ↦ Ey * (ex ^ 2 + ey ^ 2 + 2 * nus * ex * ey) / (2 * (1 - nus ^ 2))) _ ex :=
    (((((hasDerivAt_id' _).fun_pow 2).add_const (ey ^ 2)).fun_add (((hasDerivAt_id' _).const_mul (2 * nus)).mul_const ey)).const_mul Ey).div_const (2 * (1 - nus ^ 2))
  rw [hder.deriv]
  field_simp
  ring

/-- With in-plane strains ms − ps·ts and ms, the plane-stress energy density equals Ey·((1 + nus)·ms − ps·ts)²/(2(1 − nus²)) + Ey·ms²/2. -/
theorem energy_as_parabola_in_domain_fraction (Ey nus ms ts ps wphi : ℝ) (hEy : 0 < Ey) (hnus : 0 < nus) (hms : 0 < ms) (hts : 0 < ts)
    (hps : 0 < ps) (hne : 2 * (1 - nus ^ 2) ≠ 0)
    (ewphi : wphi = Ey * ((ms - ps * ts) ^ 2 + ms ^ 2 + 2 * nus * (ms - ps * ts) * ms) / (2 * (1 - nus ^ 2))) :
    wphi = Ey * ((1 + nus) * ms - ps * ts) ^ 2 / (2 * (1 - nus ^ 2)) + Ey * ms ^ 2 / 2 := by
  subst ewphi
  grind

/-- The derivative of the energy density with respect to the a-domain fraction ps vanishes at ps = (1 + nus)·ms/ts. -/
theorem energy_stationary_in_domain_fraction (Ey nus ms ts : ℝ) (hEy : 0 < Ey) (hnus : 0 < nus) (hms : 0 < ms) (hts : 0 < ts)
    (hne : 2 * (1 - nus ^ 2) ≠ 0) :
    deriv (fun ps ↦ Ey * ((ms - ps * ts) ^ 2 + ms ^ 2 + 2 * nus * (ms - ps * ts) * ms) / (2 * (1 - nus ^ 2))) ((1 + nus) * ms / ts) = 0 := by
  have hder : HasDerivAt (fun ps ↦ Ey * ((ms - ps * ts) ^ 2 + ms ^ 2 + 2 * nus * (ms - ps * ts) * ms) / (2 * (1 - nus ^ 2))) _ ((1 + nus) * ms / ts) :=
    (((((((hasDerivAt_id' _).mul_const ts).const_sub ms).fun_pow 2).add_const (ms ^ 2)).fun_add (((((hasDerivAt_id' _).mul_const ts).const_sub ms).const_mul (2 * nus)).mul_const ms)).const_mul Ey).div_const (2 * (1 - nus ^ 2))
  rw [hder.deriv]
  field_simp
  ring

/-- The energy density at ps = ms/ts, where the elastic strain along x is zero, is 1/(1 − nus²) times that at the stationary fraction ps = (1 + nus)·ms/ts. -/
theorem energy_ratio_of_zero_strain_to_stationary_fraction (Ey nus ms ts : ℝ) (hEy : 0 < Ey) (hnus : 0 < nus) (hms : 0 < ms) (hts : 0 < ts)
    (hne : Ey * ((ms - (1 + nus) * ms / ts * ts) ^ 2 + ms ^ 2 + 2 * nus * (ms - (1 + nus) * ms / ts * ts) * ms) / (2 * (1 - nus ^ 2)) ≠ 0)
    (hne1 : 2 * (1 - nus ^ 2) ≠ 0) (hne2 : 1 - nus ^ 2 ≠ 0) :
    Ey * ((ms - ms / ts * ts) ^ 2 + ms ^ 2 + 2 * nus * (ms - ms / ts * ts) * ms) / (2 * (1 - nus ^ 2)) / (Ey * ((ms - (1 + nus) * ms / ts * ts) ^ 2 + ms ^ 2 + 2 * nus * (ms - (1 + nus) * ms / ts * ts) * ms) / (2 * (1 - nus ^ 2))) = 1 / (1 - nus ^ 2) := by
  grind

/-- For the in-plane strains at the stationary fraction, ex = −nus·ms and ey = ms, the free-surface strain −nus·(ex + ey)/(1 − nus) equals −nus·ms. -/
theorem out_of_plane_strain_at_stationary_fraction (nus ms : ℝ) (hnus : 0 < nus) (hms : 0 < ms) (hne : 1 - nus ≠ 0) :
    (-nus) * ((-nus) * ms + ms) / (1 - nus) = (-nus) * ms := by
  field_simp
  ring

/-- At fixed a1, c1 and d1, the derivative of the inferred misfit with respect to the a-domain fraction ps is the tetragonality tI. -/
theorem inferred_misfit_deriv_domain_fraction (ps a1 c1 d1 tI : ℝ) (hps : 0 < ps) (ha1 : 0 < a1) (hc1 : 0 < c1) (hd1 : 0 < d1)
    (etI : tI = (c1 - a1) / a1) :
    deriv (fun ps ↦ ps * ((c1 - a1) / a1) - (c1 - d1) / c1) ps = tI := by
  subst etI
  have hder : HasDerivAt (fun ps ↦ ps * ((c1 - a1) / a1) - (c1 - d1) / c1) _ ps :=
    ((hasDerivAt_id' _).mul_const ((c1 - a1) / a1)).sub_const ((c1 - d1) / c1)
  rw [hder.deriv]
  ring

/-- At fixed ps, a1 and c1, the derivative of the inferred misfit with respect to the measured spacing d1 is 1/c1. -/
theorem inferred_misfit_deriv_measured_spacing (ps a1 c1 d1 : ℝ) (hps : 0 < ps) (ha1 : 0 < a1) (hc1 : 0 < c1) (hd1 : 0 < d1) :
    deriv (fun d1 ↦ ps * ((c1 - a1) / a1) - (c1 - d1) / c1) d1 = 1 / c1 := by
  have hder : HasDerivAt (fun d1 ↦ ps * ((c1 - a1) / a1) - (c1 - d1) / c1) _ d1 :=
    (((hasDerivAt_id' _).const_sub c1).div_const c1).const_sub (ps * ((c1 - a1) / a1))
  rw [hder.deriv]
  ring

/-- At fixed a1, c1 and d1, and for nonzero mI, the derivative of the inferred Poisson ratio with respect to the a-domain fraction ps is −nuI·tI/mI. -/
theorem inferred_poisson_ratio_deriv_domain_fraction (ps a1 c1 d1 sI tI mI nuI : ℝ) (hps : 0 < ps) (ha1 : 0 < a1) (hc1 : 0 < c1)
    (hd1 : 0 < d1) (hne : mI ≠ 0) (hne1 : ps * ((c1 - a1) / a1) - (c1 - d1) / c1 ≠ 0)
    (esI : sI = (c1 - d1) / c1) (etI : tI = (c1 - a1) / a1) (emI : mI = ps * tI - sI)
    (enuI : nuI = sI / mI) :
    deriv (fun ps ↦ (c1 - d1) / c1 / (ps * ((c1 - a1) / a1) - (c1 - d1) / c1)) ps = (-nuI) * tI / mI := by
  subst enuI emI etI esI
  have hder : HasDerivAt (fun ps ↦ (c1 - d1) / c1 / (ps * ((c1 - a1) / a1) - (c1 - d1) / c1)) _ ps :=
    (hasDerivAt_const _ ((c1 - d1) / c1)).fun_div (((hasDerivAt_id' _).mul_const ((c1 - a1) / a1)).sub_const ((c1 - d1) / c1)) hne1
  rw [hder.deriv]
  field_simp
  ring

/-- At fixed ps, a1 and d1, and for nonzero mI, the derivative of the inferred Poisson ratio with respect to the stress-free lattice constant c1 is ((1 + nuI)·d1/c1² − nuI·ps/a1)/mI. -/
theorem inferred_poisson_ratio_deriv_stress_free_c (ps a1 c1 d1 sI tI mI nuI : ℝ) (hps : 0 < ps) (ha1 : 0 < a1) (hc1 : 0 < c1)
    (hd1 : 0 < d1) (hne : mI ≠ 0) (hne1 : ps * ((c1 - a1) / a1) - (c1 - d1) / c1 ≠ 0)
    (esI : sI = (c1 - d1) / c1) (etI : tI = (c1 - a1) / a1) (emI : mI = ps * tI - sI)
    (enuI : nuI = sI / mI) :
    deriv (fun c1 ↦ (c1 - d1) / c1 / (ps * ((c1 - a1) / a1) - (c1 - d1) / c1)) c1 = ((1 + nuI) * d1 / c1 ^ 2 - nuI * ps / a1) / mI := by
  subst enuI emI etI esI
  have hder : HasDerivAt (fun c1 ↦ (c1 - d1) / c1 / (ps * ((c1 - a1) / a1) - (c1 - d1) / c1)) _ c1 :=
    (((hasDerivAt_id' _).sub_const d1).fun_div (hasDerivAt_id' _) (by positivity)).fun_div (((((hasDerivAt_id' _).sub_const a1).div_const a1).const_mul ps).fun_sub (((hasDerivAt_id' _).sub_const d1).fun_div (hasDerivAt_id' _) (by positivity))) hne1
  rw [hder.deriv]
  grind

end MisfitAndPoissonRatioFromThe
